import Mathlib

/-!
# Counting spin-adapted double replacements that interact with a high-spin reference

A CISD expansion is built on a high-spin determinant with sd doubly occupied orbitals (i, j), sm singly occupied orbitals with parallel spins, and sv empty orbitals (a, b). The theorems treat these numbers as positive reals. Configuration state functions (CSFs) are counted at the reference spin S = M = sm/2. The first-order interacting space is spanned by the projections of H|0⟩ onto each configuration, where |0⟩ is the reference and H runs over spin-free Hamiltonians with arbitrary real integrals.

The following counts are premises. A configuration ij→ab has (sm + 1)(sm + 4)/2 CSFs, with an interacting subspace of dimension 2. Each configuration ii→ab, ij→aa or ii→aa contributes one interacting function. There are sd(sd − 1)/2 pairs of distinct doubly occupied orbitals and sv(sv − 1)/2 pairs of distinct empty orbitals. The theorems prove the algebra that combines these counts.
-/

open Real

namespace CountingSpinAdaptedDoubleReplacementsThat

/-- Subtracting the 2 interacting functions from the (sm + 1)(sm + 4)/2 CSFs of a configuration ij→ab leaves sm(sm + 5)/2. -/
theorem noninteracting_csf_count_ij_to_ab (sm : ℝ) (hsm : 0 < sm) :
    (sm + 1) * (sm + 4) / 2 - 2 = sm * (sm + 5) / 2 := by
  ring

/-- The numbers of interacting functions for the replacements ij→ab (two per configuration) and ii→ab, ij→aa and ii→aa (one per configuration) add up to sd·sv(sd·sv + 1)/2. -/
theorem interacting_csf_count_closed_shell_type_doubles (sd sv : ℝ) (hsd : 0 < sd) (hsv : 0 < sv) :
    2 * (sd * (sd - 1) / 2) * (sv * (sv - 1) / 2) + sd * sv * (sv - 1) / 2 + sv * sd * (sd - 1) / 2 + sd * sv = sd * sv * (sd * sv + 1) / 2 := by
  ring

end CountingSpinAdaptedDoubleReplacementsThat
